import Mathlib

/-!
# Axial and transverse spin–orbit coupling in the ³Σ⁻ term of a π² configuration

In a homonuclear diatomic molecule, spin–orbit coupling splits the σ²π² ³Σ⁻ term into levels 0⁺ and Ω=1; the spin–spin constant is λ = (E(1)−E(0⁺))/2. The one-electron spin–orbit operator is a·l_z·s_z + (b/2)(l₊s₋+l₋s₊), with axial constant a and transverse constant b. Dl, ET and ES are the unperturbed energies, measured from ³Σ⁻, of the terms ¹Σ⁺ (σ²π²), ³Π and ¹Π (σπ³). For b=0 the 0⁺ level is lowered by W = (Rr−Dl)/2, where Rr = √(Dl²+4a²), and has the singlet–triplet mixing angle θ = arctan(2a/Dl)/2; sn = 2a/Rr is sin 2θ. To order b², the Π terms shift the Ω=1 level to E(1) = −(b²/4)(ET+ES+a)/(ET·ES−a²/4). They contribute to λ the second-order term lam2 = (b²/8)(1/ET−1/ES) and the third-order term λ⁽³⁾ = −(ab²/2)(1/(Dl·ET)+1/(4ET²)+1/(4ET·ES)). These expressions are taken as given.
-/

open Real

namespace AxialAndTransverseSpinOrbitCoupling

/-- At a = 0, the derivative of the singlet–triplet mixing angle θ with respect to the axial constant a is 1/Dl. -/
theorem mixing_angle_slope_at_zero_coupling (Dl : ℝ) (hDl : 0 < Dl) :
    deriv (fun a ↦ arctan (2 * a / Dl) / 2) 0 = 1 / Dl := by
  have hder : HasDerivAt (fun a ↦ arctan (2 * a / Dl) / 2) _ 0 :=
    (((hasDerivAt_id' _).const_mul 2).div_const Dl).arctan.div_const 2
  rw [hder.deriv]
  ring

/-- The derivative of the lowering W of the 0⁺ level with respect to the axial constant a is sn = 2a/Rr, that is, sin 2θ. -/
theorem axial_lowering_deriv_eq_sin_two_theta (a Dl Rr sn : ℝ) (ha : 0 < a) (hDl : 0 < Dl) (eRr : Rr = √(Dl ^ 2 + 4 * a ^ 2))
    (esn : sn = 2 * a / Rr) :
    deriv (fun a ↦ (√(Dl ^ 2 + 4 * a ^ 2) - Dl) / 2) a = sn := by
  subst esn eRr
  have hder : HasDerivAt (fun a ↦ (√(Dl ^ 2 + 4 * a ^ 2) - Dl) / 2) _ a :=
    ((((((hasDerivAt_id' _).fun_pow 2).const_mul 4).const_add (Dl ^ 2)).sqrt (by positivity)).sub_const Dl).div_const 2
  rw [hder.deriv]
  ring

/-- For a > 0, the derivative of the mixing angle θ with respect to a is Dl/Rr². -/
theorem mixing_angle_deriv_wrt_axial_coupling (a Dl Rr : ℝ) (ha : 0 < a) (hDl : 0 < Dl) (eRr : Rr = √(Dl ^ 2 + 4 * a ^ 2)) :
    deriv (fun a ↦ arctan (2 * a / Dl) / 2) a = Dl / Rr ^ 2 := by
  subst eRr
  have hder : HasDerivAt (fun a ↦ arctan (2 * a / Dl) / 2) _ a :=
    (((hasDerivAt_id' _).const_mul 2).div_const Dl).arctan.div_const 2
  rw [hder.deriv]
  field_simp
  rw [Real.sq_sqrt (by positivity)]
  ring

/-- The derivatives of the order-b² shift E(1) with respect to the term energies ET and ES add up to (b²/4)((ET + a/2)² + (ES + a/2)²)/(ET·ES − a²/4)², the expression for the Π weight of the Ω = 1 level to this order. -/
theorem omega_one_shift_sum_of_derivs_wrt_pi_energies (a b ET ES : ℝ) (ha : 0 < a) (hb : 0 < b) (hET : 0 < ET) (hES : 0 < ES)
    (hne : ET * ES - a ^ 2 / 4 ≠ 0) (hne1 : (ET * ES - a ^ 2 / 4) ^ 2 ≠ 0) :
    deriv (fun ET ↦ -(b ^ 2 / 4 * (ET + ES + a) / (ET * ES - a ^ 2 / 4))) ET + deriv (fun ES ↦ -(b ^ 2 / 4 * (ET + ES + a) / (ET * ES - a ^ 2 / 4))) ES = b ^ 2 / 4 * ((ET + a / 2) ^ 2 + (ES + a / 2) ^ 2) / (ET * ES - a ^ 2 / 4) ^ 2 := by
  have hder1 : HasDerivAt (fun ET ↦ -(b ^ 2 / 4 * (ET + ES + a) / (ET * ES - a ^ 2 / 4))) _ ET :=
    (((((hasDerivAt_id' _).add_const ES).add_const a).const_mul (b ^ 2 / 4)).fun_div (((hasDerivAt_id' _).mul_const ES).sub_const (a ^ 2 / 4)) hne).fun_neg
  have hder2 : HasDerivAt (fun ES ↦ -(b ^ 2 / 4 * (ET + ES + a) / (ET * ES - a ^ 2 / 4))) _ ES :=
    (((((hasDerivAt_id' _).const_add ET).add_const a).const_mul (b ^ 2 / 4)).fun_div (((hasDerivAt_id' _).const_mul ET).sub_const (a ^ 2 / 4)) hne).fun_neg
  rw [hder1.deriv, hder2.deriv]
  ring

/-- The ratio of the transverse second-order term lam2 to the axial second-order term a²/(2Dl) of the spin–spin constant is (b²/(4a²))·(Dl/ET)·(ES − ET)/ES. -/
theorem ratio_of_transverse_to_axial_second_order_term (a b Dl ET ES lam2 : ℝ) (ha : 0 < a) (hb : 0 < b) (hDl : 0 < Dl) (hET : 0 < ET)
    (hES : 0 < ES) (elam2 : lam2 = b ^ 2 / 8 * (1 / ET - 1 / ES)) :
    lam2 / (a ^ 2 / (2 * Dl)) = b ^ 2 / (4 * a ^ 2) * (Dl / ET) * (ES - ET) / ES := by
  subst elam2
  field_simp
  ring

/-- At the axial constant a* = (ES − ET)/(1 + ES/ET + 4ES/Dl), the negative of the third-order term λ⁽³⁾ equals lam2, so these two transverse contributions to λ cancel. -/
theorem third_order_term_cancels_second_order_term_at_a_star (b Dl ET ES lam2 : ℝ) (hb : 0 < b) (hDl : 0 < Dl) (hET : 0 < ET) (hES : 0 < ES)
    (elam2 : lam2 = b ^ 2 / 8 * (1 / ET - 1 / ES)) :
    -((-((ES - ET) / (1 + ES / ET + 4 * ES / Dl) * b ^ 2 / 2)) * (1 / (Dl * ET) + 1 / (4 * ET ^ 2) + 1 / (4 * ET * ES))) = lam2 := by
  subst elam2
  field_simp
  ring

end AxialAndTransverseSpinOrbitCoupling
